import Mathlib

/-!
# Residual delay variance after linear correction with ring-oscillator readings

All paths of a circuit block share a random delay shift with standard deviation G. It is estimated from m ring oscillators, whose readings, scaled to path delay, are each the common shift plus an individual error with standard deviation s. The common shift and the errors have zero mean and are mutually uncorrelated. A body bias, the same for all paths, corrects the delay by a weighted sum of the readings, with equal weights A/m, so that A is the sum of the weights. The variance of the common shift that remains after this correction is (1 − A)²G² + A²s²/m, called the residual variance here.
-/

open Real

namespace ResidualDelayVarianceAfterLinearCorrection

/-- The residual variance equals G²s²/(mG² + s²) plus a positive multiple of the squared difference between A and mG²/(mG² + s²). -/
theorem residual_variance_complete_square (G s A m : ℝ) (hG : 0 < G) (hs : 0 < s) (hA : 0 < A) (hm : 0 < m) :
    (1 - A) ^ 2 * G ^ 2 + A ^ 2 * s ^ 2 / m = G ^ 2 * s ^ 2 / (m * G ^ 2 + s ^ 2) + (G ^ 2 + s ^ 2 / m) * (A - m * G ^ 2 / (m * G ^ 2 + s ^ 2)) ^ 2 := by
  field_simp
  ring

/-- Subtracting the full mean reading (A = 1) leaves the residual variance s²/m, which exceeds the value G²s²/(mG² + s²) at the optimal A by s⁴/(m(mG² + s²)). -/
theorem excess_variance_of_full_mean_subtraction (G s m : ℝ) (hG : 0 < G) (hs : 0 < s) (hm : 0 < m) :
    s ^ 2 / m - G ^ 2 * s ^ 2 / (m * G ^ 2 + s ^ 2) = s ^ 4 / (m * (m * G ^ 2 + s ^ 2)) := by
  field_simp
  ring

end ResidualDelayVarianceAfterLinearCorrection
